import Mathlib

/-!
# Interface charge in a two-layer ionic memory cell at fixed voltage

A model memory cell, held at voltage vv, stacks an active layer with mobile positive ions (permittivity pa, thickness la) on an ion-blocking layer (permittivity ph, thickness lh). Neither conducts electrons, and their interiors stay neutral. Ions collect in an interface sheet with charge per area sq. Electrostatics gives the active-layer field E = (ph·vv − lh·sq)/D and the blocking-layer field (pa·vv + la·sq)/D, where D = ph·la + pa·lh.

With uniform ion density, constant temperature and backward hops neglected, the hopping current density is proportional to exp(E/f1), where f1 = 2kT/(ion charge × hop distance) and kT is the thermal energy. Starting from zero, the sheet charge at time tt is pp·f1·log(1 + tt/bb), where pp = pa + ph·la/lh and bb is pp·f1 divided by the initial current density. These expressions are taken as given. All variables are positive.
-/

open Real

namespace InterfaceChargeInATwoLayer

/-- The field in the active layer equals its value at zero sheet charge, ph·vv/(ph·la + pa·lh), minus the sheet charge divided by the effective permittivity pa + ph·la/lh. -/
theorem active_layer_field_falls_linearly_with_sheet_charge (pa ph la lh vv sq : ℝ) (hpa : 0 < pa) (hph : 0 < ph) (hla : 0 < la) (hlh : 0 < lh)
    (hvv : 0 < vv) (hsq : 0 < sq) :
    (ph * vv - lh * sq) / (ph * la + pa * lh) = ph * vv / (ph * la + pa * lh) - sq / (pa + ph * la / lh) := by
  field_simp
  ring

/-- The effective permittivity times the initial active-layer field, which is the sheet charge that cancels that field, equals the blocking layer's capacitance per area, ph/lh, times the voltage. -/
theorem field_cancelling_charge_eq_blocking_capacitance_mul_voltage (pa ph la lh vv : ℝ) (hpa : 0 < pa) (hph : 0 < ph) (hla : 0 < la) (hlh : 0 < lh)
    (hvv : 0 < vv) :
    (pa + ph * la / lh) * ph * vv / (ph * la + pa * lh) = ph * vv / lh := by
  field_simp
  ring

/-- At fixed voltage, the derivative of the blocking layer's electric displacement (ph times its field) with respect to the sheet charge is Cₕ/(Cₐ + Cₕ). Here Cₐ = pa/la and Cₕ = ph/lh are the capacitances per area of the two layers. -/
theorem blocking_layer_displacement_deriv_eq_capacitance_fraction (pa ph la lh vv sq : ℝ) (hpa : 0 < pa) (hph : 0 < ph) (hla : 0 < la) (hlh : 0 < lh)
    (hvv : 0 < vv) (hsq : 0 < sq) :
    deriv (fun sq ↦ ph * (pa * vv + la * sq) / (ph * la + pa * lh)) sq = ph / lh / (pa / la + ph / lh) := by
  have hder : HasDerivAt (fun sq ↦ ph * (pa * vv + la * sq) / (ph * la + pa * lh)) _ sq :=
    ((((hasDerivAt_id' _).const_mul la).const_add (pa * vv)).const_mul ph).div_const (ph * la + pa * lh)
  rw [hder.deriv]
  field_simp
  ring

/-- The time derivative of the sheet charge pp·f1·log(1 + tt/bb), which is the ionic current density with backward hops neglected, equals pp·f1/(tt + bb). -/
theorem current_density_of_logarithmic_charge_growth (tt f1 pp bb : ℝ) (htt : 0 < tt) (hf1 : 0 < f1) (hpp : 0 < pp) (hbb : 0 < bb) :
    deriv (fun tt ↦ pp * f1 * log (1 + tt / bb)) tt = pp * f1 / (tt + bb) := by
  have hder : HasDerivAt (fun tt ↦ pp * f1 * log (1 + tt / bb)) _ tt :=
    ((((hasDerivAt_id' _).div_const bb).const_add 1).log (by positivity)).const_mul (pp * f1)
  rw [hder.deriv]
  field_simp
  ring

end InterfaceChargeInATwoLayer
